import Mathlib

/-!
# Third-order distortion in a feedback amplifier

A memoryless amplifier with output y = a1·e + a2·e² + a3·e³ is enclosed in a linear feedback loop, e = x − f·y. Here x, y and e are the input, output and error increments from the bias point, and f is the feedback factor. Expanding y in powers of x gives the coefficient of x³ as b₃ = (a3·(1 + a1·f) − 2·f·a2²)/(1 + a1·f)⁵, the formula evaluated below. T is the loop gain a1·f, equal to a1 when f = 1. V is the bias overdrive voltage of a square-law transistor used as a source follower, for which f = 1, a1 = T, a2 = T/(2V) and a3 = 0. The symbol a3c is a particular nonzero choice of a3.
-/

open Real

namespace ThirdOrderDistortionInAFeedback

/-- For the square-law source follower, which has no open-loop cubic term, the formula for b₃ gives −T²/(2V²(1 + T)⁵). -/
theorem source_follower_cubic_coefficient (T V : ℝ) (hT : 0 < T) (hV : 0 < V) :
    (0 * (1 + T * 1) - 2 * 1 * (T / (2 * V)) ^ 2) / (1 + T * 1) ^ 5 = (-T ^ 2) / (2 * V ^ 2 * (1 + T) ^ 5) := by
  field_simp
  ring

/-- With f = 1 and an open-loop cubic coefficient of a2²/(3(1 + T)), the formula for b₃ gives −5·a2²/(3(1 + T)⁵). -/
theorem unity_feedback_cubic_coefficient_with_cubic_term (a2 T a3c : ℝ) (ha2 : 0 < a2) (hT : 0 < T) (ea3c : a3c = a2 ^ 2 / (3 * (1 + T))) :
    (a3c * (1 + T * 1) - 2 * 1 * a2 ^ 2) / (1 + T * 1) ^ 5 = (-5) * a2 ^ 2 / (3 * (1 + T) ^ 5) := by
  subst ea3c
  field_simp
  ring

/-- If the open-loop cubic coefficient is 2·f·a2²/(1 + a1·f), the closed-loop cubic coefficient b₃ is zero, written here as b₃ + 1 = 1. -/
theorem closed_loop_cubic_coefficient_cancels (a1 a2 f : ℝ) (ha1 : 0 < a1) (ha2 : 0 < a2) (hf : 0 < f) :
    (2 * f * a2 ^ 2 / (1 + a1 * f) * (1 + a1 * f) - 2 * f * a2 ^ 2) / (1 + a1 * f) ^ 5 + 1 = 1 := by
  field_simp
  ring

end ThirdOrderDistortionInAFeedback
